import Mathlib

/-!
# Ambipolar diffusion of electrons and ions

A plasma of electrons and one species of singly charged positive ion, both of density n, diffuses in a gas at rest without a magnetic field. Along one direction, g is the spatial derivative of n, taken as positive, and Efield is the component of the electric field. The mobilities of ions and electrons are bi and be, their diffusion coefficients Di and De. The ion flux is bi·n·Efield − Di·g, and the electron flux is −be·n·Efield − De·g. The field is taken to be Efield = (Di − De)·g/((bi + be)·n), the value at which the two fluxes are equal and no net current flows. The ambipolar diffusion coefficient is (bi·De + be·Di)/(bi + be). For thermal particles at a common temperature T, th = k_B·T/e, with e the elementary charge, and the Einstein relation reads Di = bi·th, De = be·th.
-/

open Real

namespace AmbipolarDiffusionOfElectronsAndIons

/-- In the field of zero net current, the ion flux equals minus the ambipolar diffusion coefficient times the density gradient. -/
theorem ion_flux_eq_neg_ambipolar_coefficient_mul_gradient (n g bi be Di De Efield : ℝ) (hn : 0 < n) (hg : 0 < g) (hbi : 0 < bi) (hbe : 0 < be)
    (hDi : 0 < Di) (hDe : 0 < De) (eEfield : Efield = (Di - De) * g / ((bi + be) * n)) :
    bi * n * Efield - Di * g = (-(bi * De + be * Di)) / (bi + be) * g := by
  subst eEfield
  field_simp
  ring

/-- In the field of zero net current, the electron flux equals minus the ambipolar diffusion coefficient times the density gradient. -/
theorem electron_flux_eq_neg_ambipolar_coefficient_mul_gradient (n g bi be Di De Efield : ℝ) (hn : 0 < n) (hg : 0 < g) (hbi : 0 < bi) (hbe : 0 < be)
    (hDi : 0 < Di) (hDe : 0 < De) (eEfield : Efield = (Di - De) * g / ((bi + be) * n)) :
    (-be) * n * Efield - De * g = (-(bi * De + be * Di)) / (bi + be) * g := by
  subst eEfield
  field_simp
  ring

/-- With the Einstein relation inserted for both species at a common temperature, the ambipolar diffusion coefficient equals k_B·T/e times twice the product of the mobilities divided by their sum. -/
theorem ambipolar_coefficient_with_einstein_relation (bi be th : ℝ) (hbi : 0 < bi) (hbe : 0 < be) (hth : 0 < th) :
    (bi * be * th + be * bi * th) / (bi + be) = th * 2 * bi * be / (bi + be) := by
  ring

end AmbipolarDiffusionOfElectronsAndIons
